import Mathlib

/-!
# Elastic fin pair pulled together by a liquid

Two equal, parallel, slender elastic fins of height hs and width ws stand a gap ds apart. Liquid with surface tension γ and contact angle θ fills the gap up to the tips. Slopes are small, and forces count per unit length. The liquid has a uniform pressure deficit ps, es is the plane-strain modulus, and B = es·ws³/12 is the bending stiffness.

The line force γ sin θ at a tip alone displaces it by q·ds, so q = γ sin θ·hs³/(3·B·ds). The load number is 2γ cos θ·hs⁴/(B·ds²). A compliant foot rotates by ks·M/(es·ws²) under the root moment M = ps·hs²/2, with ks dimensionless. The width that a fin loses to the gap at fixed ws + ds is z. Without line force and with a rigid foot, the fourth power of the snap-in height is proportional to ws³·ds².
-/

open Real

namespace ElasticFinPairPulledTogetherBy

/-- At load number 1 − 6q, a tip displacement of (1 + q)/4 of the undeformed gap equals the sum of the displacements due to pressure, line force and the pressure change from tip tilt, for a rigid foot and to first order in the tilt. -/
theorem tip_displacement_balance_at_load_one_sub_six_q (q : ℝ) (hq : 0 < q) (hne : 8 * (1 - 2 * ((1 + q) / 4)) ≠ 0)
    (hne1 : 4 * (1 - 2 * ((1 + q) / 4)) ≠ 0) :
    (1 - 6 * q) / (8 * (1 - 2 * ((1 + q) / 4))) + q + 3 * q * (4 * ((1 + q) / 4 - q) / 3 + 3 * q / 2) / (4 * (1 - 2 * ((1 + q) / 4))) - (1 + q) / 4 = 0 := by
  grind

/-- The tip displacement from rotation of the foot, divided by that from bending of the fin under the same pressure deficit, is ks·ws/(3·hs). -/
theorem foot_rotation_to_bending_displacement_ratio (hs ws ps es ks : ℝ) (hhs : 0 < hs) (hws : 0 < ws) (hps : 0 < ps) (hes : 0 < es)
    (hks : 0 < ks) :
    ks * (ps * hs ^ 2 / 2) / (es * ws ^ 2) * hs / (ps * hs ^ 4 / (8 * (es * ws ^ 3 / 12))) = ks * ws / (3 * hs) := by
  field_simp
  ring

/-- A quarter of the relative rate of change of (ws − z)³·(ds + z)² with z, taken at z = 0, is 1/(2·ds) − 3/(4·ws). This is the relative change of the snap-in height per width lost to the gap, to first order. -/
theorem relative_snap_in_height_change_per_width_lost (ws ds : ℝ) (hws : 0 < ws) (hds : 0 < ds) :
    deriv (fun z ↦ (ws - z) ^ 3 * (ds + z) ^ 2) 0 / (4 * ws ^ 3 * ds ^ 2) = 1 / (2 * ds) - 3 / (4 * ws) := by
  have hder : HasDerivAt (fun z ↦ (ws - z) ^ 3 * (ds + z) ^ 2) _ 0 :=
    (((hasDerivAt_id' _).const_sub ws).fun_pow 3).fun_mul (((hasDerivAt_id' _).const_add ds).fun_pow 2)
  rw [hder.deriv]
  field_simp
  ring

end ElasticFinPairPulledTogetherBy
